import Mathlib

/-!
# Screw dislocation array beneath a free surface: the image array removes the traction and doubles the distortion

An isotropic elastic solid fills z < 0. Screw dislocations parallel to y, with Burgers vector magnitude bs and spacing Ds, lie at depth hs. The horizontal coordinate x runs across them, starting at one; Z = z+hs is the height above them. In an infinite solid, one screw gives the y-displacement w = −(bs/(2π))·arctan(Z/x) for x > 0. The array's infinite-solid gradients are taken as given:
∂w/∂x = (bs/(2Ds))·sinh(kZ)/(cosh(kZ)−cos(kx)),
∂w/∂z = −(bs/(2Ds))·sin(kx)/(cosh(kZ)−cos(kx)),
with k = 2π/Ds. The free surface is treated by adding an image array of opposite Burgers vector at z = +hs. The arguments 0+hs and 0−hs are the surface's heights relative to the real and image arrays. The traction σ_yz is the shear modulus times ∂w/∂z.
-/

open Real

namespace ScrewDislocationArrayBeneathAFree

/-- For x > 0 and Z > 0, the displacement of a single screw dislocation has the derivative (bs/(2π))·Z/(x² + Z²) with respect to x. -/
theorem single_screw_displacement_deriv_x (x Z bs : ℝ) (hx : 0 < x) (hZ : 0 < Z) (hbs : 0 < bs) :
    deriv (fun x ↦ (-bs) / (2 * π) * arctan (Z / x)) x = bs / (2 * π) * Z / (x ^ 2 + Z ^ 2) := by
  have hder : HasDerivAt (fun x ↦ (-bs) / (2 * π) * arctan (Z / x)) _ x :=
    ((hasDerivAt_const _ Z).fun_div (hasDerivAt_id' _) (by positivity)).arctan.const_mul ((-bs) / (2 * π))
  rw [hder.deriv]
  field_simp
  ring

/-- For x > 0 and Z > 0, the displacement of a single screw dislocation has the derivative −(bs/(2π))·x/(x² + Z²) with respect to the height Z. -/
theorem single_screw_displacement_deriv_height (x Z bs : ℝ) (hx : 0 < x) (hZ : 0 < Z) (hbs : 0 < bs) :
    deriv (fun Z ↦ (-bs) / (2 * π) * arctan (Z / x)) Z = (-bs) / (2 * π) * x / (x ^ 2 + Z ^ 2) := by
  have hder : HasDerivAt (fun Z ↦ (-bs) / (2 * π) * arctan (Z / x)) _ Z :=
    ((hasDerivAt_id' _).div_const x).arctan.const_mul ((-bs) / (2 * π))
  rw [hder.deriv]
  field_simp

/-- At the surface z = 0, for x > 0, the contributions of the real array and its image to ∂w/∂z, which is proportional to the traction σ_yz, sum to zero. -/
theorem image_array_cancels_vertical_gradient_at_surface (x bs hs Ds : ℝ) (hx : 0 < x) (hbs : 0 < bs) (hhs : 0 < hs) (hDs : 0 < Ds)
    (hne : cosh (2 * π / Ds * (0 + hs)) - cos (2 * π / Ds * x) ≠ 0)
    (hne1 : cosh (2 * π / Ds * (0 - hs)) - cos (2 * π / Ds * x) ≠ 0) :
    (-bs) / (2 * Ds) * (sin (2 * π / Ds * x) / (cosh (2 * π / Ds * (0 + hs)) - cos (2 * π / Ds * x)) - sin (2 * π / Ds * x) / (cosh (2 * π / Ds * (0 - hs)) - cos (2 * π / Ds * x))) = 0 := by
  norm_num

/-- At the surface z = 0, for x > 0, the contributions of the real array and its image to the distortion ∂w/∂x sum to (bs/Ds)·sinh(k·hs)/(cosh(k·hs) − cos(kx)), with k = 2π/Ds. This is twice the contribution of the real array alone. -/
theorem image_array_doubles_surface_distortion (x bs hs Ds : ℝ) (hx : 0 < x) (hbs : 0 < bs) (hhs : 0 < hs) (hDs : 0 < Ds)
    (hne : cosh (2 * π / Ds * (0 + hs)) - cos (2 * π / Ds * x) ≠ 0)
    (hne1 : cosh (2 * π / Ds * (0 - hs)) - cos (2 * π / Ds * x) ≠ 0)
    (hne2 : cosh (2 * π / Ds * hs) - cos (2 * π / Ds * x) ≠ 0) :
    bs / (2 * Ds) * (sinh (2 * π / Ds * (0 + hs)) / (cosh (2 * π / Ds * (0 + hs)) - cos (2 * π / Ds * x)) - sinh (2 * π / Ds * (0 - hs)) / (cosh (2 * π / Ds * (0 - hs)) - cos (2 * π / Ds * x))) = bs / Ds * (sinh (2 * π / Ds * hs) / (cosh (2 * π / Ds * hs) - cos (2 * π / Ds * x))) := by
  simp
  ring

end ScrewDislocationArrayBeneathAFree
